import Mathlib

/-!
# Poole–Frenkel leakage from a randomly placed trap in a depletion layer

A Coulombic trap lies at a uniformly random distance xs from an abrupt junction, within a depletion layer of width Ws, uniform donor density Ns and permittivity es; qs is the elementary charge. The trap emits electrons at rate wn = wz·gs, where wz is the zero-field rate and gs the field enhancement, and is refilled from the valence band at constant rate wp. One-dimensional Poole–Frenkel emission gives gs = exp(Bs·s), where s = √(1−xs/Ws) and Bs is the barrier lowering at the junction divided by the thermal energy kT. For 1≤gs≤exp(Bs), the fraction of traps with enhancement above gs is 1−(log(gs)/Bs)², with log the natural logarithm. A memory cell leaking through one trap, with wn ≪ wp, has retention time t₀/gs, where t₀ is the zero-field value. For a refresh interval t, dl = log(t/t_min), where t_min = t₀·exp(−Bs) is the shortest retention time.
-/

open Real

namespace PooleFrenkelLeakageFromARandomly

/-- The linear field profile −(qs·Ns/es)(Ws − xs) has derivative qs·Ns/es with respect to xs, as Gauss's law requires for the charge density qs·Ns. -/
theorem depletion_field_satisfies_gauss_law (qs es xs Ws Ns : ℝ) (hqs : 0 < qs) (hes : 0 < es) (hxs : 0 < xs) (hWs : 0 < Ws)
    (hNs : 0 < Ns) :
    deriv (fun xs ↦ (-(qs * Ns / es)) * (Ws - xs)) xs = qs * Ns / es := by
  have hder : HasDerivAt (fun xs ↦ (-(qs * Ns / es)) * (Ws - xs)) _ xs :=
    ((hasDerivAt_id' _).const_sub Ws).const_mul (-(qs * Ns / es))
  rw [hder.deriv]
  ring

/-- At the trap occupancy f = wp/(wn + wp), the emission term wn·f equals the refill term wp·(1 − f). -/
theorem stationary_occupancy_balances_emission_and_refill (wn wp : ℝ) (hwn : 0 < wn) (hwp : 0 < wp) :
    wn * (wp / (wn + wp)) = wp * (1 - wp / (wn + wp)) := by
  field_simp
  ring

/-- With wn = wz·gs, the steady rate of generation cycles wn·wp/(wn + wp) equals wz·gs/(1 + η·gs), where η = wz/wp. -/
theorem generation_rate_in_terms_of_enhancement (gs wp wz : ℝ) (hgs : 0 < gs) (hwp : 0 < wp) (hwz : 0 < wz) :
    wz * gs * wp / (wz * gs + wp) = wz * gs / (1 + wz / wp * gs) := by
  field_simp
  ring

/-- The steady rate of generation cycles falls short of the emission rate wz·gs by the relative amount η·gs/(1 + η·gs), where η = wz/wp. -/
theorem relative_shortfall_of_generation_rate (gs wp wz : ℝ) (hgs : 0 < gs) (hwp : 0 < wp) (hwz : 0 < wz) :
    1 - wz * gs * wp / (wz * gs + wp) / (wz * gs) = wz / wp * gs / (1 + wz / wp * gs) := by
  field_simp
  ring

/-- Minus the derivative of 1 − (log(gs)/Bs)² with respect to gs equals 2·log(gs)/(Bs²·gs). For gs between 1 and exp(Bs), this is the probability density of the enhancement. -/
theorem enhancement_density_from_tail_fraction (Bs gs : ℝ) (hBs : 0 < Bs) (hgs : 0 < gs) :
    -deriv (fun gs ↦ 1 - (log gs / Bs) ^ 2) gs = 2 * log gs / (Bs ^ 2 * gs) := by
  have hder : HasDerivAt (fun gs ↦ 1 - (log gs / Bs) ^ 2) _ gs :=
    ((((hasDerivAt_id' _).log (by positivity)).div_const Bs).fun_pow 2).const_sub 1
  rw [hder.deriv]
  ring

/-- For s > 0, the derivative of 2(Bs·s − 1)·exp(Bs·s)/Bs² with respect to s is 2s·exp(Bs·s), the integrand of the mean enhancement. -/
theorem antiderivative_of_mean_enhancement_integrand (Bs s : ℝ) (hBs : 0 < Bs) (hs : 0 < s) :
    deriv (fun s ↦ 2 * (Bs * s - 1) * exp (Bs * s) / Bs ^ 2) s = 2 * s * exp (Bs * s) := by
  have hder : HasDerivAt (fun s ↦ 2 * (Bs * s - 1) * exp (Bs * s) / Bs ^ 2) _ s :=
    (((((hasDerivAt_id' _).const_mul Bs).sub_const 1).const_mul 2).fun_mul ((hasDerivAt_id' _).const_mul Bs).exp).div_const (Bs ^ 2)
  rw [hder.deriv]
  field_simp
  ring

/-- The expression 1 − ((Bs − dl)/Bs)², which for 0 < dl ≤ Bs is the fraction of cells failing before the time t_min·exp(dl), equals 2·dl/Bs − dl²/Bs². -/
theorem failing_fraction_quadratic_in_log_time (Bs dl : ℝ) (hBs : 0 < Bs) (hdl : 0 < dl) :
    1 - ((Bs - dl) / Bs) ^ 2 = 2 * dl / Bs - dl ^ 2 / Bs ^ 2 := by
  field_simp
  ring

end PooleFrenkelLeakageFromARandomly
